import Mathlib

/-!
# Force constants and mixed energy surface in asymmetric Marcus–Hush theory

An electron transfer takes a system from a reactant state to a product state. The free energies of both states are quadratic in the same classical nuclear coordinates, without cross terms. One coordinate is considered here, with force constants kR in the reactant and kP in the product. Their harmonic mean is ks = 2·kR·kP/(kR + kP), and their asymmetry is ls = (kR − kP)/(kR + kP). The coordinate qq is measured from the reactant minimum, and the product minimum lies at qq = dd. The mixed energy is (1 − m) times the reactant energy kR·qq²/2 plus m times the product energy kP·(dd − qq)²/2, where m is the weight of the product and the constant energy difference between the minima is left out. The point qm is m·kP·dd/((1 − m)·kR + m·kP).
-/

open Real

namespace ForceConstantsAndMixedEnergySurface

/-- The force constant of the reactant equals the harmonic mean of the two force constants divided by one minus their asymmetry. -/
theorem reactant_force_constant_from_mean_and_asymmetry (kR kP ks ls : ℝ) (hkR : 0 < kR) (hkP : 0 < kP) (hne : 1 - ls ≠ 0)
    (eks : ks = 2 * kR * kP / (kR + kP)) (els : ls = (kR - kP) / (kR + kP)) :
    ks / (1 - ls) = kR := by
  subst els eks
  grind

/-- The force constant of the product equals the harmonic mean of the two force constants divided by one plus their asymmetry. -/
theorem product_force_constant_from_mean_and_asymmetry (kR kP ks ls : ℝ) (hkR : 0 < kR) (hkP : 0 < kP) (hne : 1 + ls ≠ 0)
    (eks : ks = 2 * kR * kP / (kR + kP)) (els : ls = (kR - kP) / (kR + kP)) :
    ks / (1 + ls) = kP := by
  subst els eks
  grind

/-- The derivative of the mixed energy with respect to the nuclear coordinate vanishes at qm. The equation is written with kR·dd added to both sides. -/
theorem mixed_energy_stationary_at_qm (kR kP dd m qm : ℝ) (hkR : 0 < kR) (hkP : 0 < kP) (hdd : 0 < dd) (hm : 0 < m)
    (hne : (1 - m) * kR + m * kP ≠ 0) (eqm : qm = m * kP * dd / ((1 - m) * kR + m * kP)) :
    deriv (fun qq ↦ (1 - m) * kR * qq ^ 2 / 2 + m * kP * (dd - qq) ^ 2 / 2) qm + kR * dd = kR * dd := by
  subst eqm
  have hder : HasDerivAt (fun qq ↦ (1 - m) * kR * qq ^ 2 / 2 + m * kP * (dd - qq) ^ 2 / 2) _ (m * kP * dd / ((1 - m) * kR + m * kP)) :=
    ((((hasDerivAt_id' _).fun_pow 2).const_mul ((1 - m) * kR)).div_const 2).fun_add (((((hasDerivAt_id' _).const_sub dd).fun_pow 2).const_mul (m * kP)).div_const 2)
  rw [hder.deriv]
  field_simp
  ring

end ForceConstantsAndMixedEnergySurface
